import Mathlib

/-!
# Projection coefficients for coupling one open shell to a spin-adapted configuration

A configuration state function is built by coupling singly occupied orbitals (open shells, spin ½) one at a time. In the theorems, s > 0 is the total spin quantum number after a shell has been added, in units of ħ. The preceding total spin S′ is s − 1/2 for a step up and s + 1/2 for a step down. By the projection theorem, taken as a premise, within the multiplet of spin s the shell's spin vector acts as A times the new total spin vector, and the preceding total spin vector as B times it. The squares of the spin vectors give

A = [s(s + 1) + 3/4 − S′(S′ + 1)] / [2s(s + 1)],
B = [s(s + 1) + S′(S′ + 1) − 3/4] / [2s(s + 1)],

where 3/4 is the shell's squared spin. The theorems simplify these quotients.
-/

open Real

namespace ProjectionCoefficientsForCouplingOneOpen

/-- For a step up from spin s − 1/2 to s, the quotient A for the added shell's spin equals 1/(2s). -/
theorem shell_spin_coefficient_step_up (s : ℝ) (hs : 0 < s) :
    (s * (s + 1) + 3 / 4 - (s - 1 / 2) * (s + 1 / 2)) / (2 * s * (s + 1)) = 1 / (2 * s) := by
  field_simp
  ring

/-- For a step up from spin s − 1/2 to s, the quotient B for the preceding total spin equals (2s − 1)/(2s). -/
theorem preceding_spin_coefficient_step_up (s : ℝ) (hs : 0 < s) :
    (s * (s + 1) + (s - 1 / 2) * (s + 1 / 2) - 3 / 4) / (2 * s * (s + 1)) = (2 * s - 1) / (2 * s) := by
  field_simp
  ring

/-- For a step down from spin s + 1/2 to s, the quotient A for the added shell's spin equals −1/[2(s + 1)]. -/
theorem shell_spin_coefficient_step_down (s : ℝ) (hs : 0 < s) :
    (s * (s + 1) + 3 / 4 - (s + 1 / 2) * (s + 3 / 2)) / (2 * s * (s + 1)) = (-1) / (2 * (s + 1)) := by
  field_simp
  ring

/-- For a step down from spin s + 1/2 to s, the quotient B for the preceding total spin equals (2s + 3)/[2(s + 1)]. -/
theorem preceding_spin_coefficient_step_down (s : ℝ) (hs : 0 < s) :
    (s * (s + 1) + (s + 1 / 2) * (s + 3 / 2) - 3 / 4) / (2 * s * (s + 1)) = (2 * s + 3) / (2 * (s + 1)) := by
  field_simp
  ring

end ProjectionCoefficientsForCouplingOneOpen
